import Mathlib

/-!
# London model of LiH₂: level splitting and coupling near a crossing

In the London model of LiH₂, atoms 1 and 2 are H and atom 3 is Li, each with one valence s electron; overlaps are neglected. The doublet Hamiltonian is Q + Δσz + Wσx, with mean level Q, Δ = J12 − (J13+J23)/2 and W = (√3/2)(J13−J23). Each exchange energy J12, J13, J23 is half that pair's singlet-minus-triplet energy difference. Assume J12 = −A·exp(−aa·r), J13 = −B·exp(−bb·ρ₁) and J23 = −B·exp(−bb·ρ₂), with H–H distance r, Li–H distances ρ₁, ρ₂, and positive constants A, B, aa, bb. Displacements start from a crossing where ρ₁ = ρ₂ and all three exchange energies equal −j. Either ρ₁ lengthens and ρ₂ shortens by dd at fixed r, or r, ρ₁, ρ₂ change by t·u, t·(v+w), t·(v−w). Here u is the H–H stretch, v and w are the symmetric and antisymmetric Li–H stretches, and t is a dimensionless scale factor.
-/

open Real

namespace LondonModelOfLihLevelSplitting

/-- Δ² + W² equals half the sum of the squared differences between the three exchange energies, the expression under the square root in the London formula. -/
theorem london_radicand_eq_half_sum_sq_exchange_differences (J12 J23 J13 : ℝ) :
    (J12 - (J13 + J23) / 2) ^ 2 + 3 / 4 * (J13 - J23) ^ 2 = ((J12 - J23) ^ 2 + (J23 - J13) ^ 2 + (J13 - J12) ^ 2) / 2 := by
  ring

/-- When, starting from the crossing, ρ₁ lengthens and ρ₂ shortens by dd at fixed H–H distance, the diagonal term satisfies Δ/j = cosh(bb·dd) − 1. -/
theorem diagonal_term_under_antisymmetric_stretch_eq_cosh_sub_one (bb dd : ℝ) (hbb : 0 < bb) (hdd : 0 < dd) :
    (-1) + (exp ((-bb) * dd) + exp (bb * dd)) / 2 = cosh (bb * dd) - 1 := by
  simp only [Real.sinh_eq, Real.cosh_eq, Real.tanh_eq_sinh_div_cosh]
  field_simp
  ring

/-- When, starting from the crossing, ρ₁ lengthens and ρ₂ shortens by dd, the off-diagonal coupling satisfies W/j = √3·sinh(bb·dd). -/
theorem coupling_under_antisymmetric_stretch_eq_sqrt_three_sinh (bb dd : ℝ) (hbb : 0 < bb) (hdd : 0 < dd) :
    √3 / 2 * ((-exp ((-bb) * dd)) + exp (bb * dd)) = √3 * sinh (bb * dd) := by
  simp only [Real.sinh_eq, Real.cosh_eq, Real.tanh_eq_sinh_div_cosh]
  field_simp
  ring

/-- Along the displacement with stretches t·u, t·v and t·w, the derivative of Δ/j with respect to t at the crossing (t = 0) is aa·u − bb·v. -/
theorem diagonal_term_slope_at_crossing (u v w aa bb : ℝ) (haa : 0 < aa) (hbb : 0 < bb) :
    deriv (fun t ↦ (-exp ((-aa) * t * u)) + (exp ((-bb) * t * (v + w)) + exp ((-bb) * t * (v - w))) / 2) 0 = aa * u - bb * v := by
  have hder : HasDerivAt (fun t ↦ (-exp ((-aa) * t * u)) + (exp ((-bb) * t * (v + w)) + exp ((-bb) * t * (v - w))) / 2) _ 0 :=
    (((hasDerivAt_id' _).const_mul (-aa)).mul_const u).exp.fun_neg.fun_add (((((hasDerivAt_id' _).const_mul (-bb)).mul_const (v + w)).exp.fun_add (((hasDerivAt_id' _).const_mul (-bb)).mul_const (v - w)).exp).div_const 2)
  rw [hder.deriv]
  simp
  ring

/-- Along the displacement with Li–H stretches t·v and t·w, the derivative of W/j with respect to t at the crossing (t = 0) is √3·bb·w. -/
theorem coupling_slope_at_crossing (v w bb : ℝ) (hbb : 0 < bb) :
    deriv (fun t ↦ √3 / 2 * ((-exp ((-bb) * t * (v + w))) + exp ((-bb) * t * (v - w)))) 0 = √3 * bb * w := by
  have hder : HasDerivAt (fun t ↦ √3 / 2 * ((-exp ((-bb) * t * (v + w))) + exp ((-bb) * t * (v - w)))) _ 0 :=
    ((((hasDerivAt_id' _).const_mul (-bb)).mul_const (v + w)).exp.fun_neg.fun_add (((hasDerivAt_id' _).const_mul (-bb)).mul_const (v - w)).exp).const_mul (√3 / 2)
  rw [hder.deriv]
  simp
  ring

end LondonModelOfLihLevelSplitting
